import Mathlib

/-!
# Water leakage through a counterflow gas curtain: concentration profile and hop rates

Water vapour diffuses across a nitrogen curtain of width ws, with constant diffusion coefficient Ds, against a uniform flow of velocity −vs. Transport is steady and one-dimensional, and water is conserved inside the curtain. The concentration c at position x is held at cs at x = 0 and at zero at the sink x = ws. The flux toward the sink is −vs·c − Ds·dc/dx.

The theorems take as given the profile c(x) = cs·(exp(vs·(ws − x)/Ds) − 1)/(exp(vs·ws/Ds) − 1), whose value at x is prof, and the leakage flux Js = vs·cs/(exp(vs·ws/Ds) − 1).

In a random-walk description, a molecule makes independent hops of length dx, toward the sink at rate kf = Ds/dx² − vs/(2·dx) and backward at rate kr = Ds/dx² + vs/(2·dx). The parameters ws, vs, Ds, cs and dx are positive.
-/

open Real

namespace WaterLeakageThroughACounterflowGas

/-- At the edge x = 0, the concentration profile takes the value cs of the water zone. -/
theorem profile_at_water_zone_eq_source_concentration (ws vs Ds cs : ℝ) (hws : 0 < ws) (hvs : 0 < vs) (hDs : 0 < Ds) (hcs : 0 < cs)
    (hne : exp (vs * ws / Ds) - 1 ≠ 0) :
    cs * (exp (vs * (ws - 0) / Ds) - 1) / (exp (vs * ws / Ds) - 1) = cs := by
  field_simp
  ring

/-- For the given profile, the convective flux −vs·c and the diffusive flux −Ds·dc/dx add up to the same leakage flux Js at every position x > 0. -/
theorem net_flux_of_profile_eq_leakage_flux (x ws vs Ds cs Js prof : ℝ) (hx : 0 < x) (hws : 0 < ws) (hvs : 0 < vs) (hDs : 0 < Ds)
    (hcs : 0 < cs) (hne : exp (vs * ws / Ds) - 1 ≠ 0)
    (eJs : Js = vs * cs / (exp (vs * ws / Ds) - 1))
    (eprof : prof = cs * (exp (vs * (ws - x) / Ds) - 1) / (exp (vs * ws / Ds) - 1)) :
    (-vs) * prof - Ds * deriv (fun x ↦ cs * (exp (vs * (ws - x) / Ds) - 1) / (exp (vs * ws / Ds) - 1)) x = Js := by
  subst eprof eJs
  have hder : HasDerivAt (fun x ↦ cs * (exp (vs * (ws - x) / Ds) - 1) / (exp (vs * ws / Ds) - 1)) _ x :=
    ((((((hasDerivAt_id' _).const_sub ws).const_mul vs).div_const Ds).exp.sub_const 1).const_mul cs).div_const (exp (vs * ws / Ds) - 1)
  rw [hder.deriv]
  field_simp
  ring

/-- At a position x > 0, the diffusive flux −Ds·dc/dx of the given profile equals the leakage flux Js times exp(vs·(ws − x)/Ds). -/
theorem diffusive_flux_eq_leakage_flux_mul_exp (x ws vs Ds cs Js : ℝ) (hx : 0 < x) (hws : 0 < ws) (hvs : 0 < vs) (hDs : 0 < Ds)
    (hcs : 0 < cs) (hne : exp (vs * ws / Ds) - 1 ≠ 0)
    (eJs : Js = vs * cs / (exp (vs * ws / Ds) - 1)) :
    (-Ds) * deriv (fun x ↦ cs * (exp (vs * (ws - x) / Ds) - 1) / (exp (vs * ws / Ds) - 1)) x = Js * exp (vs * (ws - x) / Ds) := by
  subst eJs
  have hder : HasDerivAt (fun x ↦ cs * (exp (vs * (ws - x) / Ds) - 1) / (exp (vs * ws / Ds) - 1)) _ x :=
    ((((((hasDerivAt_id' _).const_sub ws).const_mul vs).div_const Ds).exp.sub_const 1).const_mul cs).div_const (exp (vs * ws / Ds) - 1)
  rw [hder.deriv]
  field_simp

/-- For the given hop rates, the step length times the excess of the backward rate over the forward rate equals the flow speed vs. -/
theorem step_mul_hop_rate_difference_eq_flow_speed (vs Ds dx kf kr : ℝ) (hvs : 0 < vs) (hDs : 0 < Ds) (hdx : 0 < dx)
    (ekf : kf = Ds / dx ^ 2 - vs / (2 * dx)) (ekr : kr = Ds / dx ^ 2 + vs / (2 * dx)) :
    dx * (kr - kf) = vs := by
  subst ekr ekf
  field_simp
  ring

/-- For the given hop rates, the squared step length times the sum of the backward and forward rates equals twice the diffusion coefficient Ds. -/
theorem step_sq_mul_hop_rate_sum_eq_twice_diffusion_coefficient (vs Ds dx kf kr : ℝ) (hvs : 0 < vs) (hDs : 0 < Ds) (hdx : 0 < dx)
    (ekf : kf = Ds / dx ^ 2 - vs / (2 * dx)) (ekr : kr = Ds / dx ^ 2 + vs / (2 * dx)) :
    dx ^ 2 * (kr + kf) = 2 * Ds := by
  subst ekr ekf
  field_simp
  ring

end WaterLeakageThroughACounterflowGas
